import Mathlib

/-!
# Hall factor and trap density of a MOSFET channel from two gate biases, and the effect of calibration errors

An n-channel MOSFET has free-electron sheet density n, sheet conductance σ ∝ nᵖ and constant Hall factor r_H. Its nondegenerate electrons are in equilibrium at temperature T with interface traps of constant density D per area and energy. Depletion and oxide charges are fixed. With elementary charge q, Hall density h = n/r_H and field-effect mobility f = (dσ/dV_G)/C (gate voltage V_G, gate capacitance per area C), the model predicts pσ/(qf) = r_H·h + n₀, where n₀ = D·k_B·T.

At gate biases 1 and 3, S1 and S3 denote σ/q, H1 and H3 denote h, and F1 and F3 denote f; all are positive, and H1 ≠ H3. Ls is ln(H3/H1). Ps, Rs and Ns are the values of p, r_H and n₀ inferred from these readings by the formulas in the hypotheses. The positive factor a is a calibration error common to both biases.
-/

open Real

namespace HallFactorAndTrapDensityOf

/-- The inferred exponent p, Hall factor r_H and trap parameter n₀ satisfy r_H·h + n₀ = pσ/(qf) for the readings at bias 1. -/
theorem inferred_parameters_fit_bias_one (S1 H1 F1 S3 H3 F3 Ls Ps Ns Rs : ℝ) (hS1 : 0 < S1) (hH1 : 0 < H1) (hF1 : 0 < F1)
    (hS3 : 0 < S3) (hH3 : 0 < H3) (hF3 : 0 < F3) (hne : Ls ≠ 0) (hne1 : H3 - H1 ≠ 0)
    (eLs : Ls = log (H3 / H1)) (ePs : Ps = log (S3 / S1) / Ls)
    (eNs : Ns = Ps * (S1 / F1 * H3 - S3 / F3 * H1) / (H3 - H1))
    (eRs : Rs = Ps * (S3 / F3 - S1 / F1) / (H3 - H1)) :
    Rs * H1 + Ns = Ps * S1 / F1 := by
  subst eRs eNs ePs eLs
  field_simp
  ring

/-- The inferred exponent p, Hall factor r_H and trap parameter n₀ satisfy r_H·h + n₀ = pσ/(qf) for the readings at bias 3. -/
theorem inferred_parameters_fit_bias_three (S1 H1 F1 S3 H3 F3 Ls Ps Ns Rs : ℝ) (hS1 : 0 < S1) (hH1 : 0 < H1) (hF1 : 0 < F1)
    (hS3 : 0 < S3) (hH3 : 0 < H3) (hF3 : 0 < F3) (hne : Ls ≠ 0) (hne1 : H3 - H1 ≠ 0)
    (eLs : Ls = log (H3 / H1)) (ePs : Ps = log (S3 / S1) / Ls)
    (eNs : Ns = Ps * (S1 / F1 * H3 - S3 / F3 * H1) / (H3 - H1))
    (eRs : Rs = Ps * (S3 / F3 - S1 / F1) / (H3 - H1)) :
    Rs * H3 + Ns = Ps * S3 / F3 := by
  subst eRs eNs ePs eLs
  field_simp
  ring

/-- Multiplying both Hall densities by a, as a wrong magnetic field value does, divides the inferred Hall factor by a. -/
theorem field_error_divides_inferred_hall_factor (a S1 H1 F1 S3 H3 F3 Ls Ps Rs : ℝ) (ha : 0 < a) (hS1 : 0 < S1) (hH1 : 0 < H1)
    (hF1 : 0 < F1) (hS3 : 0 < S3) (hH3 : 0 < H3) (hF3 : 0 < F3) (hne : Ls ≠ 0)
    (hne1 : H3 - H1 ≠ 0) (hne2 : a * H3 - a * H1 ≠ 0) (hne3 : log (a * H3 / (a * H1)) ≠ 0)
    (eLs : Ls = log (H3 / H1)) (ePs : Ps = log (S3 / S1) / Ls)
    (eRs : Rs = Ps * (S3 / F3 - S1 / F1) / (H3 - H1)) :
    log (S3 / S1) / log (a * H3 / (a * H1)) * (S3 / F3 - S1 / F1) / (a * H3 - a * H1) = Rs / a := by
  subst eRs ePs eLs
  field_simp

/-- Multiplying both Hall densities by a, as a wrong magnetic field value does, leaves the inferred trap parameter n₀ unchanged. -/
theorem field_error_leaves_inferred_trap_parameter_unchanged (a S1 H1 F1 S3 H3 F3 Ls Ps Ns : ℝ) (ha : 0 < a) (hS1 : 0 < S1) (hH1 : 0 < H1)
    (hF1 : 0 < F1) (hS3 : 0 < S3) (hH3 : 0 < H3) (hF3 : 0 < F3) (hne : Ls ≠ 0)
    (hne1 : H3 - H1 ≠ 0) (hne2 : a * H3 - a * H1 ≠ 0) (hne3 : log (a * H3 / (a * H1)) ≠ 0)
    (eLs : Ls = log (H3 / H1)) (ePs : Ps = log (S3 / S1) / Ls)
    (eNs : Ns = Ps * (S1 / F1 * H3 - S3 / F3 * H1) / (H3 - H1)) :
    log (S3 / S1) / log (a * H3 / (a * H1)) * (S1 / F1 * (a * H3) - S3 / F3 * (a * H1)) / (a * H3 - a * H1) = Ns := by
  subst eNs ePs eLs
  field_simp

/-- Dividing both field-effect mobilities by a, as taking the gate capacitance to be a times its true value does, multiplies the inferred Hall factor by a. -/
theorem capacitance_error_multiplies_inferred_hall_factor (a S1 H1 F1 S3 H3 F3 Ls Ps Rs : ℝ) (ha : 0 < a) (hS1 : 0 < S1) (hH1 : 0 < H1)
    (hF1 : 0 < F1) (hS3 : 0 < S3) (hH3 : 0 < H3) (hF3 : 0 < F3) (hne : Ls ≠ 0)
    (hne1 : H3 - H1 ≠ 0) (hne2 : log (H3 / H1) ≠ 0) (eLs : Ls = log (H3 / H1))
    (ePs : Ps = log (S3 / S1) / Ls) (eRs : Rs = Ps * (S3 / F3 - S1 / F1) / (H3 - H1)) :
    log (S3 / S1) / log (H3 / H1) * (S3 / (F3 / a) - S1 / (F1 / a)) / (H3 - H1) = a * Rs := by
  subst eRs ePs eLs
  field_simp

/-- Dividing both field-effect mobilities by a, as taking the gate capacitance to be a times its true value does, multiplies the inferred trap parameter n₀ by a. -/
theorem capacitance_error_multiplies_inferred_trap_parameter (a S1 H1 F1 S3 H3 F3 Ls Ps Ns : ℝ) (ha : 0 < a) (hS1 : 0 < S1) (hH1 : 0 < H1)
    (hF1 : 0 < F1) (hS3 : 0 < S3) (hH3 : 0 < H3) (hF3 : 0 < F3) (hne : Ls ≠ 0)
    (hne1 : H3 - H1 ≠ 0) (hne2 : log (H3 / H1) ≠ 0) (eLs : Ls = log (H3 / H1))
    (ePs : Ps = log (S3 / S1) / Ls)
    (eNs : Ns = Ps * (S1 / F1 * H3 - S3 / F3 * H1) / (H3 - H1)) :
    log (S3 / S1) / log (H3 / H1) * (S1 / (F1 / a) * H3 - S3 / (F3 / a) * H1) / (H3 - H1) = a * Ns := by
  subst eNs ePs eLs
  field_simp

/-- Multiplying both sheet conductances and both field-effect mobilities by a, as a wrong length-to-width ratio of the channel does, leaves the inferred Hall factor unchanged. -/
theorem aspect_ratio_error_leaves_inferred_hall_factor_unchanged (a S1 H1 F1 S3 H3 F3 Ls Ps Rs : ℝ) (ha : 0 < a) (hS1 : 0 < S1) (hH1 : 0 < H1)
    (hF1 : 0 < F1) (hS3 : 0 < S3) (hH3 : 0 < H3) (hF3 : 0 < F3) (hne : Ls ≠ 0)
    (hne1 : H3 - H1 ≠ 0) (hne2 : log (H3 / H1) ≠ 0) (eLs : Ls = log (H3 / H1))
    (ePs : Ps = log (S3 / S1) / Ls) (eRs : Rs = Ps * (S3 / F3 - S1 / F1) / (H3 - H1)) :
    log (a * S3 / (a * S1)) / log (H3 / H1) * (a * S3 / (a * F3) - a * S1 / (a * F1)) / (H3 - H1) = Rs := by
  subst eRs ePs eLs
  field_simp

/-- Multiplying both sheet conductances and both field-effect mobilities by a, as a wrong length-to-width ratio of the channel does, leaves the inferred trap parameter n₀ unchanged. -/
theorem aspect_ratio_error_leaves_inferred_trap_parameter_unchanged (a S1 H1 F1 S3 H3 F3 Ls Ps Ns : ℝ) (ha : 0 < a) (hS1 : 0 < S1) (hH1 : 0 < H1)
    (hF1 : 0 < F1) (hS3 : 0 < S3) (hH3 : 0 < H3) (hF3 : 0 < F3) (hne : Ls ≠ 0)
    (hne1 : H3 - H1 ≠ 0) (hne2 : log (H3 / H1) ≠ 0) (eLs : Ls = log (H3 / H1))
    (ePs : Ps = log (S3 / S1) / Ls)
    (eNs : Ns = Ps * (S1 / F1 * H3 - S3 / F3 * H1) / (H3 - H1)) :
    log (a * S3 / (a * S1)) / log (H3 / H1) * (a * S1 / (a * F1) * H3 - a * S3 / (a * F3) * H1) / (H3 - H1) = Ns := by
  subst eNs ePs eLs
  field_simp

end HallFactorAndTrapDensityOf
